import Mathlib

/-!
# Diffusion of a vacancy island by edge diffusion and terrace exchange

A vacancy island, a one-atom-deep circular pit of radius Rs, moves with diffusivity D through transport of dilute edge atoms and adatoms. Om is the area per atom, asp the edge hop length, sm an area removed at the bounding step; r, th are polar coordinates. Edge atoms (equilibrium density ns per length) diffuse along the step with coefficient Des, adatoms (cs per area) across the floor with coefficient Dts. ls is the attachment length, Dts/ls the attachment coefficient. A weak force f along x multiplies the equilibrium densities by 1 + ep·cos th, where ep = f·Om/(π·Rs·kT) and kT is the thermal energy. ns and cs equal their straight-step values n₀ and c₀ times exp(−Rcs/Rs), where Rcs = β·Om/kT and β is the step free energy per length. Ls = n₀·Des/(c₀·Dts). The size exponent is −Rs·d(ln D)/dRs.
-/

open Real

namespace DiffusionOfAVacancyIslandBy

/-- Removing an area sm from the island at x = Rs·cos th shifts its centroid along x by −sm·Rs·cos th/(π·Rs² − sm). The derivative at sm = 0 times Om, the first-order shift for one added atom, is −Om·cos th/(π·Rs). -/
theorem centroid_shift_per_added_atom (Rs Om th : ℝ) (hRs : 0 < Rs) (hOm : 0 < Om) (hne : π * Rs ^ 2 - 0 ≠ 0) :
    deriv (fun sm ↦ (-sm) * Rs * cos th / (π * Rs ^ 2 - sm)) 0 * Om = (-Om) * cos th / (π * Rs) := by
  have hder : HasDerivAt (fun sm ↦ (-sm) * Rs * cos th / (π * Rs ^ 2 - sm)) _ 0 :=
    (((hasDerivAt_id' _).fun_neg.mul_const Rs).mul_const (cos th)).fun_div ((hasDerivAt_id' _).const_sub (π * Rs ^ 2)) (by positivity)
  rw [hder.deriv]
  field_simp
  ring

/-- For the edge-atom density ns·(1 + ep·cos th), the diffusion current along the step, −Des times the derivative with respect to the arc length Rs·th, equals Des·ns·ep·sin th/Rs. -/
theorem edge_current_of_cosine_modulated_density (Rs Des ns ep th : ℝ) (hRs : 0 < Rs) (hDes : 0 < Des) (hns : 0 < ns) (hep : 0 < ep) :
    (-Des) * deriv (fun th ↦ ns * (1 + ep * cos th)) th / Rs = Des * ns * ep * sin th / Rs := by
  have hder : HasDerivAt (fun th ↦ ns * (1 + ep * cos th)) _ th :=
    (((hasDerivAt_id' _).cos.const_mul ep).const_add 1).const_mul ns
  rw [hder.deriv]
  ring

/-- For the adatom density cs·(1 + ep·r·cos th/(Rs + ls)), the inward diffusive flux at r = Rs equals the net detachment flux: Dts/ls times the difference between the local equilibrium density cs·(1 + ep·cos th) and the adatom density at the step. -/
theorem adatom_profile_satisfies_attachment_boundary_condition (Rs Dts cs ls ep th : ℝ) (hRs : 0 < Rs) (hDts : 0 < Dts) (hcs : 0 < cs) (hls : 0 < ls)
    (hep : 0 < ep) :
    Dts * deriv (fun r ↦ cs * (1 + ep * r * cos th / (Rs + ls))) Rs = Dts / ls * (cs * (1 + ep * cos th) - cs * (1 + ep * Rs * cos th / (Rs + ls))) := by
  have hder : HasDerivAt (fun r ↦ cs * (1 + ep * r * cos th / (Rs + ls))) _ Rs :=
    (((((hasDerivAt_id' _).const_mul ep).mul_const (cos th)).div_const (Rs + ls)).const_add 1).const_mul cs
  rw [hder.deriv]
  field_simp
  ring

/-- At fixed edge-atom density ns, the edge-diffusion contribution Om²·ns·Des/(π·Rs³) to the island diffusivity has size exponent 3. -/
theorem edge_diffusion_size_exponent_is_three_at_fixed_density (Rs Om Des ns : ℝ) (hRs : 0 < Rs) (hOm : 0 < Om) (hDes : 0 < Des) (hns : 0 < ns) :
    (-Rs) * deriv (fun Rs ↦ log (Om ^ 2 * ns * Des / (π * Rs ^ 3))) Rs = 3 := by
  have hder : HasDerivAt (fun Rs ↦ log (Om ^ 2 * ns * Des / (π * Rs ^ 3))) _ Rs :=
    ((hasDerivAt_const _ (Om ^ 2 * ns * Des)).fun_div (((hasDerivAt_id' _).fun_pow 3).const_mul π) (by positivity)).log (by positivity)
  rw [hder.deriv]
  field_simp
  ring

/-- For 2π·Rs·ns edge atoms, each hopping at the rate 2·Des/asp², a quarter of the total hop rate times the squared centroid shift per hop, (Om/(π·Rs²))²·asp², equals the edge-diffusion contribution Om²·ns·Des/(π·Rs³). -/
theorem edge_diffusivity_from_counting_hops (Rs Om Des ns asp : ℝ) (hRs : 0 < Rs) (hOm : 0 < Om) (hDes : 0 < Des) (hns : 0 < ns)
    (hasp : 0 < asp) :
    2 * π * Rs * ns * 2 * Des / asp ^ 2 / 4 * (Om / (π * Rs ^ 2)) ^ 2 * asp ^ 2 = Om ^ 2 * ns * Des / (π * Rs ^ 3) := by
  field_simp
  ring

/-- For moves across the floor with total rate 2π·Rs·(Dts/ls)·cs and mean-square length 2·Rs²·ls/(Rs + ls), a quarter of the rate times (Om/(π·Rs²))² times the mean-square length equals the terrace-exchange contribution Om²·cs·Dts/(π·Rs·(Rs + ls)). -/
theorem terrace_diffusivity_from_counting_exchanges (Rs Om Dts cs ls : ℝ) (hRs : 0 < Rs) (hOm : 0 < Om) (hDts : 0 < Dts) (hcs : 0 < cs)
    (hls : 0 < ls) :
    2 * π * Rs * (Dts / ls) * cs / 4 * (Om / (π * Rs ^ 2)) ^ 2 * 2 * Rs ^ 2 * ls / (Rs + ls) = Om ^ 2 * cs * Dts / (π * Rs * (Rs + ls)) := by
  field_simp
  ring

/-- The function exp(−Rcs/Rs)·(Ls/Rs³ + 1/(Rs·(Rs + ls))), which is the sum of the edge and terrace contributions up to a constant factor, has size exponent 3w + (1 − w)·(1 + Rs/(Rs + ls)) − Rcs/Rs. Here w = Ls·(Rs + ls)/(Ls·(Rs + ls) + Rs²) is the share of edge diffusion. -/
theorem size_exponent_of_combined_edge_and_terrace_transport (Rs ls Ls Rcs : ℝ) (hRs : 0 < Rs) (hls : 0 < ls) (hLs : 0 < Ls) (hRcs : 0 < Rcs) :
    (-Rs) * deriv (fun Rs ↦ log (exp ((-Rcs) / Rs) * (Ls / Rs ^ 3 + 1 / (Rs * (Rs + ls))))) Rs = 3 * Ls * (Rs + ls) / (Ls * (Rs + ls) + Rs ^ 2) + (1 - Ls * (Rs + ls) / (Ls * (Rs + ls) + Rs ^ 2)) * (1 + Rs / (Rs + ls)) - Rcs / Rs := by
  have hder : HasDerivAt (fun Rs ↦ log (exp ((-Rcs) / Rs) * (Ls / Rs ^ 3 + 1 / (Rs * (Rs + ls))))) _ Rs :=
    (((hasDerivAt_const _ (-Rcs)).fun_div (hasDerivAt_id' _) (by positivity)).exp.fun_mul (((hasDerivAt_const _ Ls).fun_div ((hasDerivAt_id' _).fun_pow 3) (by positivity)).fun_add ((hasDerivAt_const _ 1).fun_div ((hasDerivAt_id' _).fun_mul ((hasDerivAt_id' _).add_const ls)) (by positivity)))).log (by positivity)
  rw [hder.deriv]
  field_simp
  ring

end DiffusionOfAVacancyIslandBy
